import Mathlib

/-!
# Carbon in aluminium films deposited from dimethylaluminium hydride

Aluminium is deposited from dimethylaluminium hydride, (CH₃)₂AlH, in hydrogen. In the model, each deposited molecule leaves its Al atom in the film and two methyl groups on the surface. Every methyl either leaves as methane (clean path) or leaves its carbon atom in the film (carbon path), both first order in methyl. All hydrogen leaves the film. The carbon atomic fraction is N_C/(N_C + N_Al), with N_C and N_Al the numbers of C and Al atoms in the film.

r is the ratio of the carbon-path rate to the clean-path rate, and y is a given value of the carbon atomic fraction. For the Arrhenius form of the rate ratio, a is the prefactor of the carbon path, b the prefactor of the clean path times the fraction of surface sites that hold hydrogen, D the activation energy of the carbon path minus that of the clean path, g the gas constant and tau the absolute temperature. a and b do not depend on tau.
-/

open Real

namespace CarbonInAluminiumFilmsDepositedFrom

/-- If a fraction r/(1 + r) of the methyls leave their carbon in the film, with two methyls per Al atom, the carbon atomic fraction is 2r/(1 + 3r). -/
theorem carbon_fraction_from_rate_ratio (r : ℝ) (hr : 0 < r) :
    2 * (r / (1 + r)) / (1 + 2 * (r / (1 + r))) = 2 * r / (1 + 3 * r) := by
  field_simp
  ring

/-- The derivative of the carbon atomic fraction 2r/(1 + 3r) with respect to the rate ratio r is 2/(1 + 3r)². -/
theorem deriv_carbon_fraction_wrt_rate_ratio (r : ℝ) (hr : 0 < r) :
    deriv (fun r ↦ 2 * r / (1 + 3 * r)) r = 2 / (1 + 3 * r) ^ 2 := by
  have hder : HasDerivAt (fun r ↦ 2 * r / (1 + 3 * r)) _ r :=
    ((hasDerivAt_id' _).const_mul 2).fun_div (((hasDerivAt_id' _).const_mul 3).const_add 1) (by positivity)
  rw [hder.deriv]
  ring

/-- At the rate ratio y/(2 − 3y), the carbon atomic fraction equals y, provided that no denominator is zero. -/
theorem carbon_fraction_at_rate_ratio_for_given_value (y : ℝ) (hy : 0 < y) (hne : 1 + 3 * (y / (2 - 3 * y)) ≠ 0) (hne1 : 2 - 3 * y ≠ 0) :
    2 * (y / (2 - 3 * y)) / (1 + 3 * (y / (2 - 3 * y))) = y := by
  grind

/-- The derivative of the Arrhenius rate ratio with respect to temperature is the rate ratio itself times D/(g tau²), for a carbon path with the higher activation energy. -/
theorem deriv_rate_ratio_wrt_temperature (a b D g tau : ℝ) (ha : 0 < a) (hb : 0 < b) (hD : 0 < D) (hg : 0 < g) (htau : 0 < tau) :
    deriv (fun tau ↦ a / b * exp ((-D) / (g * tau))) tau = a / b * exp ((-D) / (g * tau)) * D / (g * tau ^ 2) := by
  have hder : HasDerivAt (fun tau ↦ a / b * exp ((-D) / (g * tau))) _ tau :=
    ((hasDerivAt_const _ (-D)).fun_div ((hasDerivAt_id' _).const_mul g) (by positivity)).exp.const_mul (a / b)
  rw [hder.deriv]
  field_simp
  ring

end CarbonInAluminiumFilmsDepositedFrom
